import Mathlib

/-!
# Acid yield in a resist film: generator depletion and incomplete binding to an indicator dye

A uniform resist film contains a photoacid generator and a dye whose protonation gives an absorbance signal. In the film, s is depth divided by thickness, and a is ln 10 times the generator's initial decadic absorbance. Photoproducts are assumed to absorb like the generator, so the light profile stays exp(−a·s). The reduced dose w = φσΦ₀ is the product of quantum yield, absorption cross-section and photons entering per area. The surviving generator fraction m obeys ∂m/∂w = −exp(−a·s)·m.

Separately, let acid and dye bind in equilibrium, with the acid much more dilute than the dye. Then kd is the association constant times the dye concentration, and the bound fraction of acid is θ = kd/(1 + kd). This fraction equals the signal divided by its strong-binding value.
-/

open Real

namespace AcidYieldInAResistFilm

/-- For positive s, a and w, the surviving generator fraction m = exp(−w·exp(−a·s)) has derivative −exp(−a·s)·m with respect to the reduced dose w. -/
theorem surviving_generator_fraction_satisfies_rate_equation (s a w : ℝ) (hs : 0 < s) (ha : 0 < a) (hw : 0 < w) :
    deriv (fun w ↦ exp ((-w) * exp ((-a) * s))) w = (-exp ((-a) * s)) * exp ((-w) * exp ((-a) * s)) := by
  have hder : HasDerivAt (fun w ↦ exp ((-w) * exp ((-a) * s))) _ w :=
    ((hasDerivAt_id' _).fun_neg.mul_const (exp ((-a) * s))).exp
  rw [hder.deriv]
  ring

/-- For positive kd, twice the reciprocal of the bound fraction at doubled dye concentration, 2·kd/(1 + 2·kd), minus the reciprocal of the original bound fraction, kd/(1 + kd), equals 1. -/
theorem twice_inverse_bound_fraction_at_doubled_dye_minus_original_eq_one (kd : ℝ) (hkd : 0 < kd) :
    2 * (1 + 2 * kd) / (2 * kd) - (1 + kd) / kd = 1 := by
  field_simp
  ring

end AcidYieldInAResistFilm
